import Mathlib

/-!
# Charge redistribution in a carbon-doped GaN buffer under substrate bias

Below the grounded channel of an InAlN/GaN structure lie an undoped GaN layer of thickness ta, a carbon-doped GaN layer of thickness tc and a lower buffer of thickness tb, all with permittivity pe. At time zero the substrate below them is switched to the potential −v. The undoped layer and the lower buffer are insulating. The carbon-doped layer conducts holes with constant resistivity rr, but no current crosses its boundaries, so charge collects there in thin sheets.

At time tt after switching, the sheet charge per area is +st at the bottom of the carbon-doped layer and −st at its top. Dt is the electric displacement in the undoped layer, counted as the change from the unbiased state. Ls = ta + tc + tb is the total thickness, Lrs = ta + tb the thickness without the carbon-doped layer, and taus = rr·pe·Ls/Lrs the time constant.
-/

open Real

namespace ChargeRedistributionInACarbonDoped

/-- The exponentially saturating sheet charge satisfies the rate equation for charging by the ohmic current through the carbon-doped layer. -/
theorem sheet_charge_satisfies_rate_equation (v ta tc tb pe rr tt Lrs Ls taus st : ℝ) (hv : 0 < v) (hta : 0 < ta) (htc : 0 < tc)
    (htb : 0 < tb) (hpe : 0 < pe) (hrr : 0 < rr) (htt : 0 < tt) (eLrs : Lrs = ta + tb)
    (eLs : Ls = ta + tc + tb) (etaus : taus = rr * pe * Ls / Lrs)
    (est : st = pe * v / Lrs * (1 - exp ((-tt) / taus))) :
    deriv (fun tt ↦ pe * v / (ta + tb) * (1 - exp ((-tt) / (rr * pe * (ta + tc + tb) / (ta + tb))))) tt = (pe * v - st * Lrs) / (rr * pe * Ls) := by
  subst est etaus eLs eLrs
  have hder : HasDerivAt (fun tt ↦ pe * v / (ta + tb) * (1 - exp ((-tt) / (rr * pe * (ta + tc + tb) / (ta + tb))))) _ tt :=
    (((hasDerivAt_id' _).fun_neg.div_const (rr * pe * (ta + tc + tb) / (ta + tb))).exp.const_sub 1).const_mul (pe * v / (ta + tb))
  rw [hder.deriv]
  field_simp
  ring

/-- The bias and the sheet charge at time tt, inserted into (pe·v + st·tc)/Ls, give the closed form of the displacement Dt in the undoped layer. -/
theorem displacement_from_bias_and_sheet_charge (v ta tc tb pe rr tt Lrs Ls taus Dt st : ℝ) (hv : 0 < v) (hta : 0 < ta) (htc : 0 < tc)
    (htb : 0 < tb) (hpe : 0 < pe) (hrr : 0 < rr) (htt : 0 < tt) (eLrs : Lrs = ta + tb)
    (eLs : Ls = ta + tc + tb) (etaus : taus = rr * pe * Ls / Lrs)
    (eDt : Dt = pe * v / Lrs * (1 - tc / Ls * exp ((-tt) / taus)))
    (est : st = pe * v / Lrs * (1 - exp ((-tt) / taus))) :
    (pe * v + st * tc) / Ls = Dt := by
  subst est eDt etaus eLs eLrs
  field_simp
  ring

end ChargeRedistributionInACarbonDoped
